import Mathlib

/-!
# Sensitivity of the valley radius of an etched oxide corrugation to its measured height

A corrugated silicon dioxide surface with period Lp recedes in vapour HF at a constant normal rate v. Up to a height s, each initial valley is a circular arc of radius ρ > s; between the arcs the surface lies at least s above the valley bottoms. Once the peak-to-valley height Hp has fallen below s, the profile at time t is a row of circular arcs of radius ρ + vt that meet in cusps midway between the valleys. A height reading Hp then gives this radius as rform = Lp²/(8·Hp) + Hp/2. The theorems concern the derivative of this expression with respect to Hp at fixed Lp, for positive Lp and Hp. To first order, this derivative converts a height error into a radius error, and Hp times the derivative is the radius error per unit relative error in the height calibration.
-/

open Real

namespace SensitivityOfTheValleyRadiusOf

/-- At fixed period Lp, the derivative of the inferred radius Lp²/(8·Hp) + Hp/2 with respect to the peak-to-valley height Hp is −(Lp²/(8·Hp²) − 1/2). -/
theorem deriv_radius_wrt_height (Lp Hp : ℝ) (hLp : 0 < Lp) (hHp : 0 < Hp) :
    deriv (fun Hp ↦ Lp ^ 2 / (8 * Hp) + Hp / 2) Hp = -(Lp ^ 2 / (8 * Hp ^ 2) - 1 / 2) := by
  have hder : HasDerivAt (fun Hp ↦ Lp ^ 2 / (8 * Hp) + Hp / 2) _ Hp :=
    ((hasDerivAt_const _ (Lp ^ 2)).fun_div ((hasDerivAt_id' _).const_mul 8) (by positivity)).fun_add ((hasDerivAt_id' _).div_const 2)
  rw [hder.deriv]
  ring

/-- The height Hp times the derivative of the inferred radius with respect to Hp, at fixed period Lp, equals the inferred radius rform minus Lp²/(4·Hp). -/
theorem height_mul_deriv_radius_eq_radius_sub_period_term (Lp Hp rform : ℝ) (hLp : 0 < Lp) (hHp : 0 < Hp)
    (erform : rform = Lp ^ 2 / (8 * Hp) + Hp / 2) :
    Hp * deriv (fun Hp ↦ Lp ^ 2 / (8 * Hp) + Hp / 2) Hp = rform - Lp ^ 2 / (4 * Hp) := by
  subst erform
  have hder : HasDerivAt (fun Hp ↦ Lp ^ 2 / (8 * Hp) + Hp / 2) _ Hp :=
    ((hasDerivAt_const _ (Lp ^ 2)).fun_div ((hasDerivAt_id' _).const_mul 8) (by positivity)).fun_add ((hasDerivAt_id' _).div_const 2)
  rw [hder.deriv]
  field_simp
  ring

end SensitivityOfTheValleyRadiusOf
